import Mathlib

/-!
# The linear–parabolic law for etching through a narrow slit

SiGe between two silicon sheets is etched sideways through a slit of constant height h. Etchant has concentration c0 at the mouth (x = 0) and diffuses with flux −D·∂c/∂x to the front at depth x = y. The front consumes k·cf particles per area and time, cf being the concentration there. Removing unit volume takes N particles, so N·dy/dt = k·cf. Transport is quasi-steady: storage of etchant in the slit is neglected.

With inert walls, t0 = (N/c0)(y²/(2D) + y/k) is the time to reach depth y, and yt the depth at time t; ell = D/k and tau = ND/(k²c0) are length and time scales.

If each wall consumes k_w·c particles per area and time, lam = √(Dh/(2k_w)) is the concentration's decay length, cfw the front concentration, and tw the time to reach depth y. All parameters are positive.
-/

open Real

namespace TheLinearParabolicLawForEtching

/-- For the straight-line profile c(x) = c0 − (c0 − cf)·x/y with cf = c0/(1 + k·y/D), the diffusive flux at the front equals the consumption k·cf. -/
theorem linear_profile_flux_equals_front_consumption (y D k c0 cf : ℝ) (hy : 0 < y) (hD : 0 < D) (hk : 0 < k) (hc0 : 0 < c0)
    (ecf : cf = c0 / (1 + k * y / D)) :
    (-D) * deriv (fun x ↦ c0 - (c0 - c0 / (1 + k * y / D)) * x / y) y = k * cf := by
  subst ecf
  have hder : HasDerivAt (fun x ↦ c0 - (c0 - c0 / (1 + k * y / D)) * x / y) _ y :=
    (((hasDerivAt_id' _).const_mul (c0 - c0 / (1 + k * y / D))).div_const y).const_sub c0
  rw [hder.deriv]
  field_simp
  ring

/-- With cf = c0/(1 + k·y/D), the consumption k·cf equals c0 divided by the sum of the slit resistance y/D and the front resistance 1/k. -/
theorem front_consumption_as_series_resistances (y D k c0 cf : ℝ) (hy : 0 < y) (hD : 0 < D) (hk : 0 < k) (hc0 : 0 < c0)
    (ecf : cf = c0 / (1 + k * y / D)) :
    k * cf = c0 / (y / D + 1 / k) := by
  subst ecf
  field_simp
  ring

/-- For t > 0, the depth yt = ell·(√(1 + 2t/tau) − 1) satisfies the front equation N·d(yt)/dt = k·c0/(1 + k·yt/D). -/
theorem square_root_depth_satisfies_front_equation (t D k N c0 ell tau yt : ℝ) (ht : 0 < t) (hD : 0 < D) (hk : 0 < k) (hN : 0 < N)
    (hc0 : 0 < c0) (hne : 1 + k * yt / D ≠ 0) (eell : ell = D / k)
    (etau : tau = N * D / (k ^ 2 * c0)) (eyt : yt = ell * (√(1 + 2 * t / tau) - 1)) :
    N * deriv (fun t ↦ D / k * (√(1 + 2 * t / (N * D / (k ^ 2 * c0))) - 1)) t = k * (c0 / (1 + k * yt / D)) := by
  subst eyt etau eell
  have hder : HasDerivAt (fun t ↦ D / k * (√(1 + 2 * t / (N * D / (k ^ 2 * c0))) - 1)) _ t :=
    ((((((hasDerivAt_id' _).const_mul 2).div_const (N * D / (k ^ 2 * c0))).const_add 1).sqrt (by positivity)).sub_const 1).const_mul (D / k)
  rw [hder.deriv]
  grind

/-- The depth (D/k)·(√(1 + 2t/tau) − 1), with tau = ND/(k²c0), has time derivative k·c0/N at t = 0. -/
theorem initial_front_speed (D k N c0 : ℝ) (hD : 0 < D) (hk : 0 < k) (hN : 0 < N) (hc0 : 0 < c0) :
    deriv (fun t ↦ D / k * (√(1 + 2 * t / (N * D / (k ^ 2 * c0))) - 1)) 0 = k * c0 / N := by
  have hder : HasDerivAt (fun t ↦ D / k * (√(1 + 2 * t / (N * D / (k ^ 2 * c0))) - 1)) _ 0 :=
    ((((((hasDerivAt_id' _).const_mul 2).div_const (N * D / (k ^ 2 * c0))).const_add 1).sqrt (by positivity)).sub_const 1).const_mul (D / k)
  rw [hder.deriv]
  grind

/-- The coefficient 2·ell²/tau of parabolic growth equals 2D·c0/N, which does not contain k. -/
theorem parabolic_coefficient_independent_of_k (D k N c0 ell tau : ℝ) (hD : 0 < D) (hk : 0 < k) (hN : 0 < N) (hc0 : 0 < c0)
    (eell : ell = D / k) (etau : tau = N * D / (k ^ 2 * c0)) :
    2 * ell ^ 2 / tau = 2 * D * c0 / N := by
  subst etau eell
  field_simp

/-- With inert walls, the time to reach depth 2y divided by the time to reach depth y is 2 + 2y/(y + 2·ell). -/
theorem time_ratio_for_doubled_depth (y D k N c0 ell t0 : ℝ) (hy : 0 < y) (hD : 0 < D) (hk : 0 < k) (hN : 0 < N)
    (hc0 : 0 < c0) (eell : ell = D / k) (et0 : t0 = N / c0 * (y ^ 2 / (2 * D) + y / k)) :
    N / c0 * ((2 * y) ^ 2 / (2 * D) + 2 * y / k) / t0 = 2 + 2 * y / (y + 2 * ell) := by
  subst et0 eell
  field_simp
  ring

/-- The wall-loss profile cfw·[cosh((y − x)/lam) + (k·lam/D)·sinh((y − x)/lam)] takes the value c0 at the mouth x = 0 when cfw = c0/[cosh(y/lam) + (k·lam/D)·sinh(y/lam)]. -/
theorem wall_loss_profile_meets_mouth_concentration (y D k c0 lam : ℝ) (hy : 0 < y) (hD : 0 < D) (hk : 0 < k) (hc0 : 0 < c0) (hlam : 0 < lam) :
    c0 / (cosh (y / lam) + k * lam / D * sinh (y / lam)) * (cosh ((y - 0) / lam) + k * lam / D * sinh ((y - 0) / lam)) = c0 := by
  field_simp
  ring

/-- With cfw = c0/[cosh(y/lam) + (k·lam/D)·sinh(y/lam)], the consumption k·cfw at the front equals c0/[(lam/D)·sinh(y/lam) + cosh(y/lam)/k]. -/
theorem front_consumption_with_wall_loss (y D k c0 lam cfw : ℝ) (hy : 0 < y) (hD : 0 < D) (hk : 0 < k) (hc0 : 0 < c0)
    (hlam : 0 < lam) (ecfw : cfw = c0 / (cosh (y / lam) + k * lam / D * sinh (y / lam))) :
    k * cfw = c0 / (lam / D * sinh (y / lam) + cosh (y / lam) / k) := by
  subst ecfw
  field_simp
  ring

/-- The wall-loss time tw = (N/c0)·[(lam²/D)·(cosh u − 1) + (lam/k)·sinh u], where u = y/lam, equals the linear–parabolic expression for t0 with its quadratic term multiplied by 2(cosh u − 1)/u² and its linear term by (sinh u)/u. -/
theorem wall_loss_time_as_weighted_linear_parabolic_law (y D k N c0 lam tw : ℝ) (hy : 0 < y) (hD : 0 < D) (hk : 0 < k) (hN : 0 < N)
    (hc0 : 0 < c0) (hlam : 0 < lam)
    (etw : tw = N / c0 * (lam ^ 2 / D * (cosh (y / lam) - 1) + lam / k * sinh (y / lam))) :
    N / c0 * (y ^ 2 / (2 * D) * (2 * (cosh (y / lam) - 1) / (y / lam) ^ 2) + y / k * (sinh (y / lam) / (y / lam))) = tw := by
  subst etw
  field_simp

end TheLinearParabolicLawForEtching
